import Mathlib

/-!
# Secondary-electron escape from an oxide charged positively by an electron beam

An isolated oxide piece under an electron beam charges positively until escaping secondary and backscattered electrons balance the beam. Secondaries leave with kinetic energy En, distributed in proportion to En/(En+Ws)⁴, where Ws is a positive constant energy. The normalised spectrum is f = 6Ws²En/(En+Ws)⁴. The barrier Us is the elementary charge times the piece's potential. Secondaries with En > Us escape and the others return, so the escaping fraction is S = Ws²(Ws+3Us)/(Ws+Us)³.

For the trajectory, the piece is a uniformly charged sphere with the ground far away, and the electron is a nonrelativistic test charge. Here th is the emission angle to the normal, and sv is the sphere's radius divided by the electron's distance from the centre.

The label y = Ws/(En+Ws) gives En = Ws(1−y)/y, and escape means y < p, where p = Ws/(Ws+Us).
-/

open Real

namespace SecondaryElectronEscapeFromAnOxide

/-- The radial kinetic energy En − Us(1 − sv) − En·sv²·sin²(th) of an electron emitted from the sphere equals (En − Us)(1 − sv) + En·sv·(1 − sv·sin²(th)). -/
theorem radial_kinetic_energy_rearranged (En Us sv th : ℝ) (hEn : 0 < En) (hUs : 0 < Us) (hsv : 0 < sv) :
    En - Us * (1 - sv) - En * sv ^ 2 * (sin th) ^ 2 = (En - Us) * (1 - sv) + En * sv * (1 - sv * (sin th) ^ 2) := by
  ring

/-- The unnormalised spectrum En/(En+Ws)⁴ splits into 1/(En+Ws)³ − Ws/(En+Ws)⁴. -/
theorem spectrum_partial_fractions (En Ws : ℝ) (hEn : 0 < En) (hWs : 0 < Ws) :
    En / (En + Ws) ^ 4 = 1 / (En + Ws) ^ 3 - Ws / (En + Ws) ^ 4 := by
  field_simp
  ring

/-- The two terms of the escaping fraction, 3Ws²/(Ws+Us)² − 2Ws³/(Ws+Us)³, combine into Ws²(Ws+3Us)/(Ws+Us)³. -/
theorem escaping_fraction_as_single_quotient (Ws Us : ℝ) (hWs : 0 < Ws) (hUs : 0 < Us) :
    3 * Ws ^ 2 / (Ws + Us) ^ 2 - 2 * Ws ^ 3 / (Ws + Us) ^ 3 = Ws ^ 2 * (Ws + 3 * Us) / (Ws + Us) ^ 3 := by
  field_simp
  ring

/-- The derivative of the escaping fraction S with respect to the barrier Us is −6Ws²Us/(Ws+Us)⁴, which is minus the normalised spectrum at En = Us. -/
theorem escaping_fraction_deriv_eq_neg_spectrum (Ws Us : ℝ) (hWs : 0 < Ws) (hUs : 0 < Us) :
    deriv (fun Us ↦ Ws ^ 2 * (Ws + 3 * Us) / (Ws + Us) ^ 3) Us = (-6) * Ws ^ 2 * Us / (Ws + Us) ^ 4 := by
  have hder : HasDerivAt (fun Us ↦ Ws ^ 2 * (Ws + 3 * Us) / (Ws + Us) ^ 3) _ Us :=
    ((((hasDerivAt_id' _).const_mul 3).const_add Ws).const_mul (Ws ^ 2)).fun_div (((hasDerivAt_id' _).const_add Ws).fun_pow 3) (by positivity)
  rw [hder.deriv]
  field_simp
  ring

/-- With En = Ws(1−y)/y, the unnormalised spectrum En/(En+Ws)⁴ equals (1−y)y³/Ws³. -/
theorem spectrum_in_terms_of_label (Ws y : ℝ) (hWs : 0 < Ws) (hy : 0 < y) (hne : (Ws * (1 - y) / y + Ws) ^ 4 ≠ 0) :
    Ws * (1 - y) / y / (Ws * (1 - y) / y + Ws) ^ 4 = (1 - y) * y ^ 3 / Ws ^ 3 := by
  field_simp
  ring

/-- The normalised spectrum at En = Ws(1−y)/y, multiplied by −dEn/dy, equals 6y(1−y). For 0 < y < 1 this product is the density of the label y. -/
theorem label_density_eq_six_y_mul_one_sub_y (Ws y : ℝ) (hWs : 0 < Ws) (hy : 0 < y) (hne : (Ws * (1 - y) / y + Ws) ^ 4 ≠ 0) :
    (-(6 * Ws ^ 2 * (Ws * (1 - y) / y) / (Ws * (1 - y) / y + Ws) ^ 4)) * deriv (fun y ↦ Ws * (1 - y) / y) y = 6 * y * (1 - y) := by
  have hder : HasDerivAt (fun y ↦ Ws * (1 - y) / y) _ y :=
    (((hasDerivAt_id' _).const_sub 1).const_mul Ws).fun_div (hasDerivAt_id' _) (by positivity)
  rw [hder.deriv]
  field_simp
  ring

/-- For p = Ws/(Ws+Us), the binomial expression 3p²(1−p) + p³, the chance that at least two of three independent uniform numbers between 0 and 1 lie below p, equals the escaping fraction S. -/
theorem binomial_sum_eq_escaping_fraction (Ws Us : ℝ) (hWs : 0 < Ws) (hUs : 0 < Us) :
    3 * (Ws / (Ws + Us)) ^ 2 * (1 - Ws / (Ws + Us)) + (Ws / (Ws + Us)) ^ 3 = Ws ^ 2 * (Ws + 3 * Us) / (Ws + Us) ^ 3 := by
  field_simp
  ring

/-- Minus the derivative of ln S with respect to the barrier Us equals 6Us/[(Ws+Us)(Ws+3Us)]. -/
theorem escaping_fraction_logarithmic_slope (Ws Us : ℝ) (hWs : 0 < Ws) (hUs : 0 < Us) :
    -deriv (fun Us ↦ log (Ws ^ 2 * (Ws + 3 * Us) / (Ws + Us) ^ 3)) Us = 6 * Us / ((Ws + Us) * (Ws + 3 * Us)) := by
  have hder : HasDerivAt (fun Us ↦ log (Ws ^ 2 * (Ws + 3 * Us) / (Ws + Us) ^ 3)) _ Us :=
    (((((hasDerivAt_id' _).const_mul 3).const_add Ws).const_mul (Ws ^ 2)).fun_div (((hasDerivAt_id' _).const_add Ws).fun_pow 3) (by positivity)).log (by positivity)
  rw [hder.deriv]
  field_simp
  ring

/-- The derivative of the normalised spectrum f with respect to the emission energy En is 6Ws²(Ws − 3En)/(En+Ws)⁵. -/
theorem normalised_spectrum_deriv (En Ws : ℝ) (hEn : 0 < En) (hWs : 0 < Ws) :
    deriv (fun En ↦ 6 * Ws ^ 2 * En / (En + Ws) ^ 4) En = 6 * Ws ^ 2 * (Ws - 3 * En) / (En + Ws) ^ 5 := by
  have hder : HasDerivAt (fun En ↦ 6 * Ws ^ 2 * En / (En + Ws) ^ 4) _ En :=
    ((hasDerivAt_id' _).const_mul (6 * Ws ^ 2)).fun_div (((hasDerivAt_id' _).add_const Ws).fun_pow 4) (by positivity)
  rw [hder.deriv]
  field_simp
  ring

/-- When the barrier Us equals Ws, the escaping fraction S is 1/2. -/
theorem escaping_fraction_half_at_barrier_ws (Ws : ℝ) (hWs : 0 < Ws) :
    Ws ^ 2 * (Ws + 3 * Ws) / (Ws + Ws) ^ 3 = 1 / 2 := by
  field_simp
  ring

end SecondaryElectronEscapeFromAnOxide
